import Mathlib

/-!
# First corrections to Donnan equilibrium in a charged slit

A flat water slit of half-width h and permittivity ε has negative wall charge and is in equilibrium with a 1:1 salt solution of concentration c. The ions are ideal point charges. The wall charge corresponds to a mean concentration X in the slit water, and r = X/(2c). Potentials are measured from the solution in units of RT/F, so the uniform Donnan potential is −arsinh r.

The variable v is the mean square deviation of the potential from its slit average. To first order in v, electroneutrality reads (1 + v/2) sinh(mean potential) = −r, which gives the mean potential −arsinh(r/(1 + v/2)). The variable b is F²Xh²/(εRT). To first order in b, the midplane potential is −arsinh r + b/6. Its cosh is the total ion concentration at the midplane divided by 2c.
-/

open Real

namespace FirstCorrectionsToDonnanEquilibriumIn

/-- The mean potential obtained from the electroneutrality condition to first order in v has the derivative r/(2√(1 + r²)) with respect to v at v = 0. -/
theorem deriv_mean_potential_at_zero_variance (r : ℝ) (hr : 0 < r) :
    deriv (fun v ↦ -arsinh (r / (1 + v / 2))) 0 = r / (2 * √(1 + r ^ 2)) := by
  have hder : HasDerivAt (fun v ↦ -arsinh (r / (1 + v / 2))) _ 0 :=
    ((hasDerivAt_const _ r).fun_div (((hasDerivAt_id' _).div_const 2).const_add 1) (by positivity)).arsinh.fun_neg
  rw [hder.deriv]
  ring

/-- The total ion concentration at the midplane divided by 2c, computed from the first-order midplane potential, has the derivative −r/6 with respect to b at b = 0. -/
theorem deriv_midplane_ion_concentration_at_zero (r : ℝ) (hr : 0 < r) :
    deriv (fun b ↦ cosh ((-arsinh r) + b / 6)) 0 = (-r) / 6 := by
  have hder : HasDerivAt (fun b ↦ cosh ((-arsinh r) + b / 6)) _ 0 :=
    (((hasDerivAt_id' _).div_const 6).const_add (-arsinh r)).cosh
  rw [hder.deriv]
  simp
  ring

end FirstCorrectionsToDonnanEquilibriumIn
